import Mathlib

/-!
# Sliding velocity in a rotary polisher and error propagation for its settings

A rigid polishing pad and wafer turn steadily about parallel axes a distance ee apart, at counterclockwise angular velocities wp and ww. At time t, a pad point at radius a and angle wp·t+b about the pad axis has laboratory coordinates Xp, Yp from the wafer centre, with x pointing from pad axis to wafer centre. Sliding velocity is pad velocity minus wafer velocity.

Sensors give estimates v1 of the central sliding speed wp·ee, w1 of ww, and d1 of wp−ww. Their errors are taken as uncorrelated, with standard deviations s1, s2, s3 respectively. The offset ee is estimated by ef = v1/(w1+d1). With wafer radius r1, hf = d1·r1/v1 is the fractional excess of sliding speed over v1 at the rim point farthest from the pad axis. All variables except Xp, Yp are taken positive.
-/

open Real

namespace SlidingVelocityInARotaryPolisher

/-- In axes turning with the wafer, the time derivative of a pad point's x coordinate equals the component, along the turning x axis, of the sliding velocity with laboratory components (−(wp−ww)·Yp, wp·ee + (wp−ww)·Xp). -/
theorem pad_point_x_velocity_in_wafer_frame (wp ww t a b ee Xp Yp : ℝ) (hwp : 0 < wp) (hww : 0 < ww) (ht : 0 < t) (ha : 0 < a)
    (hb : 0 < b) (hee : 0 < ee) (eXp : Xp = a * cos (wp * t + b) - ee)
    (eYp : Yp = a * sin (wp * t + b)) :
    deriv (fun t ↦ cos (ww * t) * (a * cos (wp * t + b) - ee) + sin (ww * t) * (a * sin (wp * t + b))) t = (-cos (ww * t)) * (wp - ww) * Yp + sin (ww * t) * (wp * ee + (wp - ww) * Xp) := by
  subst eYp eXp
  have hder : HasDerivAt (fun t ↦ cos (ww * t) * (a * cos (wp * t + b) - ee) + sin (ww * t) * (a * sin (wp * t + b))) _ t :=
    (((hasDerivAt_id' _).const_mul ww).cos.fun_mul (((((hasDerivAt_id' _).const_mul wp).add_const b).cos.const_mul a).sub_const ee)).fun_add (((hasDerivAt_id' _).const_mul ww).sin.fun_mul ((((hasDerivAt_id' _).const_mul wp).add_const b).sin.const_mul a))
  rw [hder.deriv]
  ring

/-- In axes turning with the wafer, the time derivative of a pad point's y coordinate equals the component, along the turning y axis, of the sliding velocity with laboratory components (−(wp−ww)·Yp, wp·ee + (wp−ww)·Xp). -/
theorem pad_point_y_velocity_in_wafer_frame (wp ww t a b ee Xp Yp : ℝ) (hwp : 0 < wp) (hww : 0 < ww) (ht : 0 < t) (ha : 0 < a)
    (hb : 0 < b) (hee : 0 < ee) (eXp : Xp = a * cos (wp * t + b) - ee)
    (eYp : Yp = a * sin (wp * t + b)) :
    deriv (fun t ↦ (-sin (ww * t)) * (a * cos (wp * t + b) - ee) + cos (ww * t) * (a * sin (wp * t + b))) t = sin (ww * t) * (wp - ww) * Yp + cos (ww * t) * (wp * ee + (wp - ww) * Xp) := by
  subst eYp eXp
  have hder : HasDerivAt (fun t ↦ (-sin (ww * t)) * (a * cos (wp * t + b) - ee) + cos (ww * t) * (a * sin (wp * t + b))) _ t :=
    (((hasDerivAt_id' _).const_mul ww).sin.fun_neg.fun_mul (((((hasDerivAt_id' _).const_mul wp).add_const b).cos.const_mul a).sub_const ee)).fun_add (((hasDerivAt_id' _).const_mul ww).cos.fun_mul ((((hasDerivAt_id' _).const_mul wp).add_const b).sin.const_mul a))
  rw [hder.deriv]
  ring

/-- The first-order variance of the offset ef, written as the sum of its squared partial derivatives with respect to v1, w1 and d1 times their variances, equals ef²·(s1²/v1² + (s2² + s3²)/(w1+d1)²). -/
theorem first_order_variance_of_axis_offset (v1 w1 d1 s1 s2 s3 ef : ℝ) (hv1 : 0 < v1) (hw1 : 0 < w1) (hd1 : 0 < d1) (hs1 : 0 < s1)
    (hs2 : 0 < s2) (hs3 : 0 < s3) (eef : ef = v1 / (w1 + d1)) :
    (deriv (fun v1 ↦ v1 / (w1 + d1)) v1) ^ 2 * s1 ^ 2 + (deriv (fun w1 ↦ v1 / (w1 + d1)) w1) ^ 2 * s2 ^ 2 + (deriv (fun d1 ↦ v1 / (w1 + d1)) d1) ^ 2 * s3 ^ 2 = ef ^ 2 * (s1 ^ 2 / v1 ^ 2 + (s2 ^ 2 + s3 ^ 2) / (w1 + d1) ^ 2) := by
  subst eef
  have hder1 : HasDerivAt (fun v1 ↦ v1 / (w1 + d1)) _ v1 :=
    (hasDerivAt_id' _).div_const (w1 + d1)
  have hder2 : HasDerivAt (fun w1 ↦ v1 / (w1 + d1)) _ w1 :=
    (hasDerivAt_const _ v1).fun_div ((hasDerivAt_id' _).add_const d1) (by positivity)
  have hder3 : HasDerivAt (fun d1 ↦ v1 / (w1 + d1)) _ d1 :=
    (hasDerivAt_const _ v1).fun_div ((hasDerivAt_id' _).const_add w1) (by positivity)
  rw [hder1.deriv, hder2.deriv, hder3.deriv]
  field_simp
  ring

/-- The first-order covariance of the offset ef and the pad angular velocity w1+d1, written as (∂ef/∂w1)·s2² + (∂ef/∂d1)·s3², equals −ef/(w1+d1) times s2² + s3². -/
theorem first_order_covariance_of_offset_and_pad_angular_velocity (v1 w1 d1 s2 s3 ef : ℝ) (hv1 : 0 < v1) (hw1 : 0 < w1) (hd1 : 0 < d1) (hs2 : 0 < s2)
    (hs3 : 0 < s3) (eef : ef = v1 / (w1 + d1)) :
    deriv (fun w1 ↦ v1 / (w1 + d1)) w1 * s2 ^ 2 + deriv (fun d1 ↦ v1 / (w1 + d1)) d1 * s3 ^ 2 = (-ef) / (w1 + d1) * (s2 ^ 2 + s3 ^ 2) := by
  subst eef
  have hder1 : HasDerivAt (fun w1 ↦ v1 / (w1 + d1)) _ w1 :=
    (hasDerivAt_const _ v1).fun_div ((hasDerivAt_id' _).add_const d1) (by positivity)
  have hder2 : HasDerivAt (fun d1 ↦ v1 / (w1 + d1)) _ d1 :=
    (hasDerivAt_const _ v1).fun_div ((hasDerivAt_id' _).const_add w1) (by positivity)
  rw [hder1.deriv, hder2.deriv]
  field_simp
  ring

/-- The first-order variance of the fractional speed excess hf at the rim, written as the sum of its squared partial derivatives with respect to d1 and v1 times their variances, equals (r1/v1)²·s3² + hf²·(s1/v1)². -/
theorem first_order_variance_of_fractional_rim_speed_excess (v1 d1 s1 s3 r1 hf : ℝ) (hv1 : 0 < v1) (hd1 : 0 < d1) (hs1 : 0 < s1) (hs3 : 0 < s3)
    (hr1 : 0 < r1) (ehf : hf = d1 * r1 / v1) :
    (deriv (fun d1 ↦ d1 * r1 / v1) d1) ^ 2 * s3 ^ 2 + (deriv (fun v1 ↦ d1 * r1 / v1) v1) ^ 2 * s1 ^ 2 = (r1 / v1) ^ 2 * s3 ^ 2 + hf ^ 2 * (s1 / v1) ^ 2 := by
  subst ehf
  have hder1 : HasDerivAt (fun d1 ↦ d1 * r1 / v1) _ d1 :=
    ((hasDerivAt_id' _).mul_const r1).div_const v1
  have hder2 : HasDerivAt (fun v1 ↦ d1 * r1 / v1) _ v1 :=
    (hasDerivAt_const _ (d1 * r1)).fun_div (hasDerivAt_id' _) (by positivity)
  rw [hder1.deriv, hder2.deriv]
  ring

end SlidingVelocityInARotaryPolisher
